import Mathlib

/-!
# Reflection coefficient and load current at the end of a lossless line

A lossless, single-mode transmission line of real characteristic impedance Z is fed by a matched source and ends in a load of impedance ZL. Here both Z and ZL are real and positive, so the load is resistive. Gam is the voltage reflection coefficient at the load. For an incident wave of current amplitude I₊, the incident and reflected waves add up to the voltage V = Z·I₊·(1 + Gam) and the current I = I₊·(1 − Gam) at the load. The minus sign arises because the ratio of voltage to current is −Z for the backward wave. The load imposes the boundary condition V = ZL·I. Thus Z·(1 + Gam)/(1 − Gam) is the ratio V/I at the load, and 1 − Gam is the ratio I/I₊ of the load current to the incident current.
-/

open Real

namespace ReflectionCoefficientAndLoadCurrentAt

/-- For positive Z and ZL, with Gam = (ZL − Z)/(ZL + Z) and 1 − Gam ≠ 0, the ratio of voltage to current at the end of the line, Z·(1 + Gam)/(1 − Gam), equals the load impedance ZL. -/
theorem reflection_coefficient_satisfies_load_condition (Z ZL Gam : ℝ) (hZ : 0 < Z) (hZL : 0 < ZL) (hne : 1 - Gam ≠ 0)
    (eGam : Gam = (ZL - Z) / (ZL + Z)) :
    Z * (1 + Gam) / (1 - Gam) = ZL := by
  subst eGam
  grind

/-- For positive Z and ZL, with Gam = (ZL − Z)/(ZL + Z), the ratio 1 − Gam of the load current to the incident current equals 2Z/(Z + ZL). -/
theorem load_to_incident_current_ratio (Z ZL Gam : ℝ) (hZ : 0 < Z) (hZL : 0 < ZL) (eGam : Gam = (ZL - Z) / (ZL + Z)) :
    1 - Gam = 2 * Z / (Z + ZL) := by
  subst eGam
  field_simp
  ring

end ReflectionCoefficientAndLoadCurrentAt
